import Mathlib

/-!
# Valence-band mixing and level order in wurtzite semiconductors

At the Γ point of a wurtzite semiconductor, the valence states built from X, Y, Z orbitals and spin are described by H = d1·L_z² + d2·L_z·σ_z + d3·(L_x·σ_x + L_y·σ_y), with z along the c axis, L the angular momentum l = 1 in units of ħ and σ the Pauli matrices. Here d1 is the crystal-field parameter, and d2 and d3 are the spin-orbit parameters. Energies E are counted from the Z level without spin-orbit coupling. One doublet, Γ9, lies at d1 + d2. The two Γ7 doublets lie at the roots of E² − (d1 − d2)·E − 2·d3². Ep is the upper root, dd = (d1 − d2)/2 is the mean of the two roots, and rr is half their separation. The weight of the X, Y orbitals in the upper Γ7 state is a2.
-/

open Real

namespace ValenceBandMixingAndLevelOrder

/-- The X, Y weight of the upper Γ7 state, given as Ep²/(Ep² + 2·d3²), equals (1 + dd/rr)/2. Here rr and Ep² + 2·d3² are taken to be nonzero. -/
theorem upper_gamma7_xy_weight_from_level_splitting (d1 d2 d3 dd rr Ep a2 : ℝ) (hne : Ep ^ 2 + 2 * d3 ^ 2 ≠ 0) (hne1 : rr ≠ 0)
    (edd : dd = (d1 - d2) / 2) (err : rr = √(dd ^ 2 + 2 * d3 ^ 2)) (eEp : Ep = dd + rr)
    (ea2 : a2 = Ep ^ 2 / (Ep ^ 2 + 2 * d3 ^ 2)) :
    a2 = (1 + dd / rr) / 2 := by
  subst ea2 eEp err edd
  grind

/-- For equal spin-orbit parameters, d3 = d2, the polynomial whose roots are the Γ7 energies takes the value 2·d2·d1 at the Γ9 energy d1 + d2. -/
theorem gamma7_polynomial_at_gamma9_energy (d1 d2 : ℝ) :
    (d1 + d2) ^ 2 - (d1 - d2) * (d1 + d2) - 2 * d2 ^ 2 = 2 * d2 * d1 := by
  ring

end ValenceBandMixingAndLevelOrder
